import Mathlib

/-!
# Partition function and alignment of defect dipoles in aged Mn-doped BaTiO₃

In a model of Mn-doped BaTiO₃, each Mn ion binds one oxygen vacancy on one of the six corners of its oxygen octahedron. These defect dipoles are independent. With the polarisation fixed along +z, the two corners on the polar axis, labelled n = +1 and n = −1, have energies −W and +W; the four equatorial corners, labelled n = 0, have energy zero. Ageing brings the occupations to the Boltzmann distribution at temperature T.

The variable u = W/(k_B T) > 0 is the site energy W in units of the thermal energy, with k_B Boltzmann's constant. The partition function of one dipole is Z = exp(u) + exp(−u) + 4. The aged alignment, the mean of n, is sinh u/(cosh u + 2). In this model the internal bias field that shifts a fast hysteresis loop is proportional to this alignment.
-/

open Real

namespace PartitionFunctionAndAlignmentOfDefect

/-- For u > 0, the partition function of one dipole, exp(u) + exp(−u) + 4, equals 2(cosh u + 2). -/
theorem partition_function_cosh_form (u : ℝ) (hu : 0 < u) :
    exp u + exp (-u) + 4 = 2 * (cosh u + 2) := by
  simp only [Real.sinh_eq, Real.cosh_eq, Real.tanh_eq_sinh_div_cosh]
  field_simp
  ring

/-- For u > 0, the derivative with respect to u of the logarithm of the partition function exp(u) + exp(−u) + 4 equals sinh u/(cosh u + 2), the expression for the aged alignment. -/
theorem deriv_log_partition_function_eq_alignment (u : ℝ) (hu : 0 < u) :
    deriv (fun u ↦ log (exp u + exp (-u) + 4)) u = sinh u / (cosh u + 2) := by
  have hder : HasDerivAt (fun u ↦ log (exp u + exp (-u) + 4)) _ u :=
    (((hasDerivAt_id' _).exp.fun_add (hasDerivAt_id' _).fun_neg.exp).add_const 4).log (by positivity)
  rw [hder.deriv]
  simp only [Real.sinh_eq, Real.cosh_eq, Real.tanh_eq_sinh_div_cosh]
  field_simp
  ring

end PartitionFunctionAndAlignmentOfDefect
